import Mathlib

/-!
# Two algebraic steps for a drifting gated electron fluid with friction

A gated two-dimensional electron fluid drifts at speed v₀ through a channel of length L, with plasma wave speed s and momentum relaxation time τ. Set M = v₀/s, g = L/(2sτ) and x = L/(sτ) = 2g. Two results serve as premises.

First, when an applied force balances the friction and keeps the flow uniform, the Dyakonov–Shur instability sets in, for small g, at M = g(1 + (2/3)g² + …).

Second, without that force, the steady flow has constant flux nv, with sheet density n and velocity v. Then v₀, s, M and g denote source values, and u = v/s obeys (M/u³ − 1)u′ = 2g. The prime is the derivative with respect to distance from the source in units of L. At the source u = M, so the relative rate of density decrease there is −n′/n = u′/u = 2g/((M/M³ − 1)M).
-/

open Real

namespace TwoAlgebraicStepsForADrifting

/-- For x = L/(sτ) > 0, the relative correction (2/3)g² to the threshold drift, with g = x/2, equals x²/6. -/
theorem threshold_drift_correction_coefficient (x : ℝ) (hx : 0 < x) :
    2 / 3 * (x / 2) ^ 2 = x ^ 2 / 6 := by
  ring

/-- For positive M and g and nonzero denominators, the expression 2g/((M/M³ − 1)M) for the relative rate of density decrease −n′/n at the source equals 2gM/(1 − M²). -/
theorem relative_density_decrease_at_source_simplified (M g : ℝ) (hM : 0 < M) (hg : 0 < g) (hne : (M / M ^ 3 - 1) * M ≠ 0)
    (hne1 : 1 - M ^ 2 ≠ 0) :
    2 * g / ((M / M ^ 3 - 1) * M) = 2 * g * M / (1 - M ^ 2) := by
  field_simp

end TwoAlgebraicStepsForADrifting
